import Mathlib

/-!
# Level spacing and contact density of the two-dimensional exciton

An electron and a hole with parabolic, isotropic bands are confined to a plane of zero width and bound by a 1/r attraction. Lengths are in units of the exciton Bohr radius a_B = 4πε₀εħ²/(μe²) and energies in units of Ry* = ħ²/(2μa_B²), where μ is the reduced mass and ε the dielectric constant. Two results for this exciton are taken as premises: the level energies −1/(n − 1/2)², measured from the subband-pair edge, and the probability density 1/(π(n − 1/2)³) of an s state at zero electron–hole separation. The symbol n is the principal quantum number, which takes the values 1, 2, 3, … in the exciton and is treated as a positive real number in the theorems.
-/

open Real

namespace LevelSpacingAndContactDensityOf

/-- The energy of level n + 1 minus that of level n is 2n/(n² − 1/4)², in units of Ry*. -/
theorem spacing_of_neighbouring_exciton_levels (n : ℝ) (hn : 0 < n) (hne : (n - 1 / 2) ^ 2 ≠ 0) (hne1 : (n ^ 2 - 1 / 4) ^ 2 ≠ 0) :
    1 / (n - 1 / 2) ^ 2 - 1 / (n + 1 / 2) ^ 2 = 2 * n / (n ^ 2 - 1 / 4) ^ 2 := by
  grind

/-- The contact density of an s state divided by the derivative of the level energy with respect to n is 1/(2π), in units of 1/(a_B² Ry*), whatever the value of n. -/
theorem contact_density_per_energy_is_constant (n : ℝ) (hn : 0 < n) (hne : deriv (fun n ↦ (-1) / (n - 1 / 2) ^ 2) n ≠ 0)
    (hne1 : π * (n - 1 / 2) ^ 3 ≠ 0) (hne2 : (n - 1 / 2) ^ 2 ≠ 0) :
    1 / (π * (n - 1 / 2) ^ 3) / deriv (fun n ↦ (-1) / (n - 1 / 2) ^ 2) n = 1 / (2 * π) := by
  have hder : HasDerivAt (fun n ↦ (-1) / (n - 1 / 2) ^ 2) _ n :=
    (hasDerivAt_const _ (-1)).fun_div (((hasDerivAt_id' _).sub_const (1 / 2)).fun_pow 2) hne2
  rw [hder.deriv]
  grind

end LevelSpacingAndContactDensityOf
